import Mathlib

/-!
# Photon statistics of a weakly driven Kerr mode at three detunings

A cavity mode a with a Kerr nonlinearity is driven by a laser and loses energy into baths at zero temperature. In the frame rotating with the laser, its Hamiltonian divided by ħ is H = −D a†a + (U/2) a†a†aa + F(a + a†). Here D is the laser frequency minus the one-photon resonance frequency, F is the drive strength, and U > 0 is the shift of the two-photon level above twice the one-photon frequency. The energy loss rate is k > 0, so the amplitude decays at k/2. In the limit F → 0, the steady-state correlation g⁽²⁾(0) = ⟨a†a†aa⟩/⟨a†a⟩² is

g⁽²⁾(0) = (D² + k²/4) / ((D − U/2)² + k²/4).

The theorems take this formula as given and evaluate it at D = 0, U/2 and U/4. The hypothesis hne says that the denominator is nonzero.
-/

open Real

namespace PhotonStatisticsOfAWeaklyDriven

/-- On the one-photon resonance, D = 0, the weak-drive expression for g⁽²⁾(0) equals k²/(k² + U²). -/
theorem g2_on_one_photon_resonance (U k : ℝ) (hU : 0 < U) (hk : 0 < k) (hne : (0 - U / 2) ^ 2 + k ^ 2 / 4 ≠ 0) :
    (0 ^ 2 + k ^ 2 / 4) / ((0 - U / 2) ^ 2 + k ^ 2 / 4) = k ^ 2 / (k ^ 2 + U ^ 2) := by
  field_simp
  ring

/-- On the two-photon resonance, D = U/2, the weak-drive expression for g⁽²⁾(0) equals 1 + U²/k². -/
theorem g2_on_two_photon_resonance (U k : ℝ) (hU : 0 < U) (hk : 0 < k) (hne : (U / 2 - U / 2) ^ 2 + k ^ 2 / 4 ≠ 0) :
    ((U / 2) ^ 2 + k ^ 2 / 4) / ((U / 2 - U / 2) ^ 2 + k ^ 2 / 4) = 1 + U ^ 2 / k ^ 2 := by
  field_simp
  ring

/-- At the detuning D = U/4, the weak-drive expression for g⁽²⁾(0) equals 1, the border between antibunching and bunching. -/
theorem g2_eq_one_at_quarter_kerr_shift (U k : ℝ) (hU : 0 < U) (hk : 0 < k) (hne : (U / 4 - U / 2) ^ 2 + k ^ 2 / 4 ≠ 0) :
    ((U / 4) ^ 2 + k ^ 2 / 4) / ((U / 4 - U / 2) ^ 2 + k ^ 2 / 4) = 1 := by
  field_simp
  ring

end PhotonStatisticsOfAWeaklyDriven
